import Mathlib

/-!
# Self-diffusion with non-equilibrium concentrations of interstitials and vacancies

Self-diffusion in a cubic elemental crystal proceeds only through dilute, independent self-interstitials and vacancies. CI and CV are their equilibrium concentrations, s and v their concentrations relative to equilibrium, and dI and dV their constant contributions to the tracer diffusivity per unit concentration. Thus D = dI·CI·s + dV·CV·v, with equilibrium value D* at s = v = 1. The equilibrium interstitial share is f = dI·CI/D*; q is an observed D/D*.

Local equilibrium of recombination and pair generation means s·v = 1. With finite recombination and s held constant, dv/dt = kap·(1 − s·v) + 1 − v. Here t is time in units of the time constant τ of vacancy exchange with fixed sources and sinks, kap = k·CI·τ with k the recombination rate coefficient, and w is the initial excess of v over its steady value.
-/

open Real

namespace SelfDiffusionWithNonEquilibriumConcentrations

/-- The diffusivity relative to equilibrium is D/D* = f·s + (1 − f)·v, where f = dI·CI/(dI·CI + dV·CV). -/
theorem diffusivity_ratio_eq_share_weighted_sum (s v dI dV CI CV : ℝ) (hs : 0 < s) (hv : 0 < v) (hdI : 0 < dI) (hdV : 0 < dV)
    (hCI : 0 < CI) (hCV : 0 < CV) :
    (dI * CI * s + dV * CV * v) / (dI * CI + dV * CV) = dI * CI / (dI * CI + dV * CV) * s + (1 - dI * CI / (dI * CI + dV * CV)) * v := by
  field_simp
  ring

/-- At constant s, the relative vacancy concentration v(t) = (1 + kap)/(1 + kap·s) + w·exp(−(1 + kap·s)·t), with w > 0, satisfies the vacancy balance dv/dt = kap·(1 − s·v) + 1 − v for t > 0. -/
theorem exponential_relaxation_solves_vacancy_balance (s kap t w : ℝ) (hs : 0 < s) (hkap : 0 < kap) (ht : 0 < t) (hw : 0 < w) :
    deriv (fun t ↦ (1 + kap) / (1 + kap * s) + w * exp ((-(1 + kap * s)) * t)) t = kap * (1 - s * ((1 + kap) / (1 + kap * s) + w * exp ((-(1 + kap * s)) * t))) + 1 - ((1 + kap) / (1 + kap * s) + w * exp ((-(1 + kap * s)) * t)) := by
  have hder : HasDerivAt (fun t ↦ (1 + kap) / (1 + kap * s) + w * exp ((-(1 + kap * s)) * t)) _ t :=
    (((hasDerivAt_id' _).const_mul (-(1 + kap * s))).exp.const_mul w).const_add ((1 + kap) / (1 + kap * s))
  rw [hder.deriv]
  field_simp
  ring

/-- For the steady vacancy level v = (1 + kap)/(1 + kap·s), the deviation from local equilibrium is s·v − 1 = (s − 1)/(1 + kap·s). -/
theorem steady_state_deviation_from_local_equilibrium (s kap : ℝ) (hs : 0 < s) (hkap : 0 < kap) :
    s * (1 + kap) / (1 + kap * s) - 1 = (s - 1) / (1 + kap * s) := by
  field_simp
  ring

/-- In local equilibrium, the fraction of D/D* = f·s + (1 − f)/s carried by interstitials equals s²/(s² + (1 − f)/f), provided the denominators are nonzero. -/
theorem interstitial_share_of_perturbed_diffusivity (f s : ℝ) (hf : 0 < f) (hs : 0 < s) (hne : f * s + (1 - f) / s ≠ 0)
    (hne1 : s ^ 2 + (1 - f) / f ≠ 0) :
    f * s / (f * s + (1 - f) / s) = s ^ 2 / (s ^ 2 + (1 - f) / f) := by
  field_simp

/-- In local equilibrium, the relative change of the diffusivity factorizes as D/D* − 1 = (f/s)·(s − 1)·(s − (1 − f)/f). -/
theorem diffusivity_ratio_sub_one_factorization (f s : ℝ) (hf : 0 < f) (hs : 0 < s) :
    f * s + (1 - f) / s - 1 = f / s * (s - 1) * (s - (1 - f) / f) := by
  field_simp
  ring

/-- The discriminant q² − 4f·(1 − f) of f·s² − q·s + (1 − f) = 0, the local-equilibrium equation for s at an observed ratio q, equals (2f − 1)² − (1 − q²). -/
theorem discriminant_for_observed_ratio (f q : ℝ) (hf : 0 < f) (hq : 0 < q) :
    q ^ 2 - 4 * f * (1 - f) = (2 * f - 1) ^ 2 - (1 - q ^ 2) := by
  ring

/-- For a known s ≠ 1, inserting f = (q·s − 1)/(s² − 1) into the local-equilibrium ratio f·s + (1 − f)/s gives the observed ratio q. -/
theorem share_from_known_supersaturation_reproduces_ratio (q s : ℝ) (hq : 0 < q) (hs : 0 < s) (hne : s ^ 2 - 1 ≠ 0) :
    (q * s - 1) / (s ^ 2 - 1) * s + (1 - (q * s - 1) / (s ^ 2 - 1)) / s = q := by
  field_simp
  ring

/-- In the steady state with finite recombination, D/D* = f·s + (1 − f)·(1 + kap)/(1 + kap·s) can be written as f·u/kap + (1 − f)·(1 + kap)/u − f/kap, where u = 1 + kap·s. -/
theorem finite_recombination_diffusivity_ratio_rewritten (f s kap : ℝ) (hf : 0 < f) (hs : 0 < s) (hkap : 0 < kap) :
    f * s + (1 - f) * (1 + kap) / (1 + kap * s) = f * (1 + kap * s) / kap + (1 - f) * (1 + kap) / (1 + kap * s) - f / kap := by
  field_simp
  ring

/-- In the steady state with finite recombination, the derivative of D/D* with respect to s at s = 1 is (f − kap·(1 − 2f))/(1 + kap). -/
theorem finite_recombination_diffusivity_slope_at_equilibrium (f kap : ℝ) (hf : 0 < f) (hkap : 0 < kap) :
    deriv (fun s ↦ f * s + (1 - f) * (1 + kap) / (1 + kap * s)) 1 = (f - kap * (1 - 2 * f)) / (1 + kap) := by
  have hder : HasDerivAt (fun s ↦ f * s + (1 - f) * (1 + kap) / (1 + kap * s)) _ 1 :=
    ((hasDerivAt_id' _).const_mul f).fun_add ((hasDerivAt_const _ ((1 - f) * (1 + kap))).fun_div (((hasDerivAt_id' _).const_mul kap).const_add 1) (by positivity))
  rw [hder.deriv]
  field_simp
  ring

end SelfDiffusionWithNonEquilibriumConcentrations
